import Mathlib

/-!
# Metal work functions for a gate on a pinning oxide

A metal gate lies on an oxide whose interface states exchange electrons with the metal and not with the silicon. Their density is constant in energy. At flat band, a metal of vacuum work function Φ_M then has the effective work function

Φ_eff = cn + ss·(Φ_M + din − cn) + dout.

This pinning law is a premise here. Work functions are energies measured downward from the local vacuum level.

- cn: depth of the charge neutrality level of the interface states below the vacuum level
- ss: pinning parameter, the factor by which a change of Φ_M is passed on to Φ_eff
- tt: target value of the effective work function
- din, dout: shifts of the vacuum level by a dipole layer between metal and interface states (din) and between interface states and silicon (dout), positive if they raise it on the silicon side
-/

open Real

namespace MetalWorkFunctionsForAGate

/-- Without dipole layers, the vacuum work function required of the metal is cn + (tt − cn)/ss. Its derivative with respect to cn, at fixed target and pinning parameter, is 1 − 1/ss. -/
theorem deriv_required_metal_work_function_wrt_neutrality_level (cn tt ss : ℝ) (hcn : 0 < cn) (htt : 0 < tt) (hss : 0 < ss) :
    deriv (fun cn ↦ cn + (tt - cn) / ss) cn = 1 - 1 / ss := by
  have hder : HasDerivAt (fun cn ↦ cn + (tt - cn) / ss) _ cn :=
    (hasDerivAt_id' _).fun_add (((hasDerivAt_id' _).const_sub tt).div_const ss)
  rw [hder.deriv]
  ring

/-- With both dipole layers present, a metal of vacuum work function cn + (tt − dout − cn)/ss − din has, by the pinning law, exactly the target tt as its effective work function. -/
theorem effective_work_function_eq_target_with_dipoles (cn tt ss din dout : ℝ) (hcn : 0 < cn) (htt : 0 < tt) (hss : 0 < ss) (hdin : 0 < din)
    (hdout : 0 < dout) :
    cn + ss * (cn + (tt - dout - cn) / ss - din + din - cn) + dout = tt := by
  field_simp
  ring

end MetalWorkFunctionsForAGate
